import Mathlib

/-!
# Stop-layer loss and excess etch capacity in non-uniform etching

A film is etched down to a stop layer, which is etched only after the film above it is gone. The film has local thickness hl and local etch rate g·rr, where rr is the nominal rate and g the local rate factor. The selectivity sl is the film rate divided by the stop-layer rate; g applies to both materials unless stated otherwise. After the process time T, the stop-layer loss is (g·rr·T − hl)/sl.

Film thickness varies by the fraction ±d about its nominal value, and g lies between 1 − u and 1 + u. The fractional overetch o is counted from the clearing time of the thickest film at the lowest rate. B = (1 + d)(1 + o)(1 + u)/(1 − u) − (1 − d) is the excess etch capacity at the site with the thinnest film and the highest rate, in units of the nominal film thickness.
-/

open Real

namespace StopLayerLossAndExcessEtch

/-- At fixed process time and local film thickness, the derivative of the stop-layer loss with respect to the local rate factor g is rr·T/sl. -/
theorem deriv_stop_layer_loss_wrt_rate_factor (g rr sl hl T : ℝ) (hg : 0 < g) (hrr : 0 < rr) (hsl : 0 < sl) (hhl : 0 < hl) (hT : 0 < T) :
    deriv (fun g ↦ (g * rr * T - hl) / sl) g = rr * T / sl := by
  have hder : HasDerivAt (fun g ↦ (g * rr * T - hl) / sl) _ g :=
    ((((hasDerivAt_id' _).mul_const rr).mul_const T).sub_const hl).div_const sl
  rw [hder.deriv]
  ring

/-- The excess etch capacity B at the thin, fast site exceeds the value o(1 + d) at the thick, slow site by 2d + 2u(1 + o)(1 + d)/(1 − u). -/
theorem excess_capacity_difference_thin_fast_thick_slow (d u o B : ℝ) (hd : 0 < d) (hu : 0 < u) (ho : 0 < o) (hne : 1 - u ≠ 0)
    (eB : B = (1 + d) * (1 + o) * (1 + u) / (1 - u) - (1 - d)) :
    B - o * (1 + d) = 2 * d + 2 * u * (1 + o) * (1 + d) / (1 - u) := by
  subst eB
  field_simp
  ring

/-- The excess etch capacity B is the sum of a thickness-range term 2d, a rate-range term 2u(1 + d)/(1 − u) and an overetch term o(1 + d)(1 + u)/(1 − u). -/
theorem excess_capacity_eq_thickness_add_rate_add_overetch (d u o B : ℝ) (hd : 0 < d) (hu : 0 < u) (ho : 0 < o) (hne : 1 - u ≠ 0)
    (eB : B = (1 + d) * (1 + o) * (1 + u) / (1 - u) - (1 - d)) :
    B = 2 * d + 2 * u * (1 + d) / (1 - u) + o * (1 + d) * (1 + u) / (1 - u) := by
  subst eB
  field_simp
  ring

/-- If the stop-layer rate varies independently of the film rate with the same half-range u, the worst-case stop-layer loss, multiplied by the ratio of the nominal rates and divided by the nominal film thickness, equals B, the value for a shared rate variation. -/
theorem independent_rate_variation_worst_case_eq_shared (d u o B : ℝ) (hd : 0 < d) (hu : 0 < u) (ho : 0 < o) (hne : 1 - u ≠ 0)
    (eB : B = (1 + d) * (1 + o) * (1 + u) / (1 - u) - (1 - d)) :
    (1 + u) * ((1 + o) * (1 + d) / (1 - u) - (1 - d) / (1 + u)) = B := by
  subst eB
  field_simp

end StopLayerLossAndExcessEtch
